import Mathlib

/-!
# Screened 1s³ and 1s²2s trial functions for a three-electron atom

Three nonrelativistic electrons move around a fixed point nucleus of charge Zs (atomic units). Two trial functions, the product 1s³ (which cannot be made antisymmetric) and the determinant 1s²2s, use hydrogen-like orbitals with common exponent zt; x is zt times the distance from the nucleus. An electron in shell n has kinetic plus nuclear energy zt²/(2n²) − Zs·zt/n².

The radial orbital products are ρ11 = 4x²exp(−2x), ρ22 = x²(2−x)²exp(−x)/8 and ρ12 = x²(2−x)exp(−3x/2)/√2. The potentials of ρ11 and ρ12, divided by zt, are v11 and v12, each an inner part (1/x)∫₀ˣρ(y)dy plus an outer part ∫ₓ^∞ρ(y)dy/y.

J11, J12 and K12 are the 1s–1s direct, 1s–2s direct and 1s–2s exchange integrals, each divided by zt; cc is the determinant's total repulsion divided by zt. Evaluated integrals are taken as given. Half the sum of two one-electron Hamiltonians has levels −Zs²(1/n² + 1/n′²)/4.
-/

open Real

namespace ScreenedSAndSSTrial

/-- For x > 0, the inner part (1 − (2x² + 2x + 1)exp(−2x))/x and the outer part (2x + 1)exp(−2x) of the scaled potential of the 1s density add up to v11 = 1/x − (1 + 1/x)exp(−2x). -/
theorem potential_1s_from_inner_and_outer_parts (x v11 : ℝ) (hx : 0 < x) (ev11 : v11 = 1 / x - (1 + 1 / x) * exp ((-2) * x)) :
    (1 - (2 * x ^ 2 + 2 * x + 1) * exp ((-2) * x)) / x + (2 * x + 1) * exp ((-2) * x) = v11 := by
  subst ev11
  field_simp
  ring

/-- For x > 0, the closed forms of the inner and outer parts of the scaled potential of the 1s–2s orbital product add up to v12 = (2√2/27)(2 + 3x)exp(−3x/2). -/
theorem potential_1s_2s_from_inner_and_outer_parts (x v12 : ℝ) (hx : 0 < x) (ev12 : v12 = 2 * √2 * (2 + 3 * x) * exp ((-3) * x / 2) / 27) :
    (2 * x ^ 2 / 3 + ((-2) * x ^ 2 / 3 + 4 * x / 9 + 8 / 27)) * exp ((-3) * x / 2) / √2 = v12 := by
  subst ev12
  field_simp
  rw [Real.sq_sqrt (by positivity)]
  ring

/-- The polynomial (x² + x)(2 − x)², which occurs in the integrand ρ22·v11 of the 1s–2s direct integral, expands to x⁴ − 3x³ + 4x. -/
theorem direct_1s_2s_integrand_polynomial_expansion (x : ℝ) (hx : 0 < x) :
    (x ^ 2 + x) * (2 - x) ^ 2 = x ^ 4 - 3 * x ^ 3 + 4 * x := by
  ring

/-- The polynomial x²(2 − x)(2 + 3x), which occurs in the integrand ρ12·v12 of the 1s–2s exchange integral, expands to 4x² + 4x³ − 3x⁴. -/
theorem exchange_1s_2s_integrand_polynomial_expansion (x : ℝ) (hx : 0 < x) :
    x ^ 2 * (2 - x) * (2 + 3 * x) = 4 * x ^ 2 + 4 * x ^ 3 - 3 * x ^ 4 := by
  ring

/-- With J11 = 5/8, the energy of the product 1s³, made of three 1s one-electron terms and three pair repulsions, equals (3/2)(zt − (Zs − 5/8))² − (3/2)(Zs − 5/8)². -/
theorem product_energy_completed_square (zt Zs J11 : ℝ) (hzt : 0 < zt) (hZs : 0 < Zs) (eJ11 : J11 = 5 / 8) :
    3 * (zt ^ 2 / 2 - Zs * zt) + 3 * J11 * zt = 3 * (zt - (Zs - 5 / 8)) ^ 2 / 2 - 3 * (Zs - 5 / 8) ^ 2 / 2 := by
  subst eJ11
  ring

/-- With J11 = 5/8, J12 = 17/81, K12 = 16/729 and cc = J11 + 2·J12 − K12, the energy of the determinant 1s²2s, made of two 1s terms, one 2s term and the repulsion cc·zt, equals (9/8)(zt − (Zs − 4·cc/9))² − (9/8)(Zs − 4·cc/9)². -/
theorem determinant_energy_completed_square (zt Zs J11 J12 K12 cc : ℝ) (hzt : 0 < zt) (hZs : 0 < Zs) (eJ11 : J11 = 5 / 8)
    (eJ12 : J12 = 17 / 81) (eK12 : K12 = 16 / 729) (ecc : cc = J11 + 2 * J12 - K12) :
    2 * (zt ^ 2 / 2 - Zs * zt) + (zt ^ 2 / 8 - Zs * zt / 4) + cc * zt = 9 * (zt - (Zs - 4 * cc / 9)) ^ 2 / 8 - 9 * (Zs - 4 * cc / 9) ^ 2 / 8 := by
  subst ecc eK12 eJ12 eJ11
  ring

/-- For shells n = 1 and n′ = 2, the level formula for half the sum of two one-electron Hamiltonians gives −5Zs²/16. -/
theorem pair_level_for_shells_one_and_two (Zs : ℝ) (hZs : 0 < Zs) :
    (-Zs ^ 2) * (1 + 1 / 4) / 4 = (-5) * Zs ^ 2 / 16 := by
  ring

/-- For shells n = 1 and n′ = 3, the level formula for half the sum of two one-electron Hamiltonians gives −5Zs²/18. -/
theorem pair_level_for_shells_one_and_three (Zs : ℝ) (hZs : 0 < Zs) :
    (-Zs ^ 2) * (1 + 1 / 9) / 4 = (-5) * Zs ^ 2 / 18 := by
  ring

end ScreenedSAndSSTrial
